import Mathlib

/-!
# Frictional heating of a slurry film under a wafer

A polishing pad slides at speed V past a resting wafer. Slurry fills the gap of uniform thickness H in steady flow, with a linear velocity profile and mean speed V/2. All friction work becomes heat, and conduction along the sliding direction is neglected.

P is the polishing pressure, m the friction coefficient and q the friction heat per unit area and time. The slurry has viscosity visc, thermal conductivity k and heat capacity per unit volume rc. L is the path of the slurry under the wafer, and Rr is the radius of a round wafer. x is the distance from the slurry inlet along the sliding direction, z the distance from the wafer face across the film. G is the heat loss conductance per unit area to a body at inlet temperature, and th is the rise of the flow-weighted mean (bulk) temperature above its inlet value.
-/

open Real

namespace FrictionalHeatingOfASlurryFilm

/-- With the friction coefficient of purely viscous shear, visc·V/(P·H), the bulk temperature rise without heat loss over the path L equals 2·visc·V·L/(rc·H²). -/
theorem bulk_rise_for_purely_viscous_friction (H V rc L P visc : ℝ) (hH : 0 < H) (hV : 0 < V) (hrc : 0 < rc) (hL : 0 < L) (hP : 0 < P)
    (hvisc : 0 < visc) :
    2 * (visc * V / (P * H)) * P * L / (rc * H) = 2 * visc * V * L / (rc * H ^ 2) := by
  field_simp

/-- For the cubic temperature profile across the film, the conductive heat flux into the film at the wafer face z = 0 equals q. -/
theorem heat_flux_into_film_at_wafer_face (x H V q k rc : ℝ) (hx : 0 < x) (hH : 0 < H) (hV : 0 < V) (hq : 0 < q) (hk : 0 < k)
    (hrc : 0 < rc) :
    (-k) * deriv (fun z ↦ 2 * q * x / (rc * H * V) - q * z / k + q * z ^ 3 / (3 * k * H ^ 2)) 0 = q := by
  have hder : HasDerivAt (fun z ↦ 2 * q * x / (rc * H * V) - q * z / k + q * z ^ 3 / (3 * k * H ^ 2)) _ 0 :=
    ((((hasDerivAt_id' _).const_mul q).div_const k).const_sub (2 * q * x / (rc * H * V))).fun_add ((((hasDerivAt_id' _).fun_pow 3).const_mul q).div_const (3 * k * H ^ 2))
  rw [hder.deriv]
  field_simp
  ring

/-- The same cubic temperature profile has zero slope in z at the pad face z = H. -/
theorem zero_temperature_slope_at_pad_face (x H V q k rc : ℝ) (hx : 0 < x) (hH : 0 < H) (hV : 0 < V) (hq : 0 < q) (hk : 0 < k)
    (hrc : 0 < rc) :
    deriv (fun z ↦ 2 * q * x / (rc * H * V) - q * z / k + q * z ^ 3 / (3 * k * H ^ 2)) H = 0 := by
  have hder : HasDerivAt (fun z ↦ 2 * q * x / (rc * H * V) - q * z / k + q * z ^ 3 / (3 * k * H ^ 2)) _ H :=
    ((((hasDerivAt_id' _).const_mul q).div_const k).const_sub (2 * q * x / (rc * H * V))).fun_add ((((hasDerivAt_id' _).fun_pow 3).const_mul q).div_const (3 * k * H ^ 2))
  rw [hder.deriv]
  field_simp
  ring

/-- The friction heat released per unit time under a round wafer, divided by the heat capacity flow of the slurry, equals π/4 times the bulk temperature rise without heat loss along the diameter. -/
theorem mixed_outlet_rise_eq_pi_div_four_diameter_rise (H V rc m P Rr : ℝ) (hH : 0 < H) (hV : 0 < V) (hrc : 0 < rc) (hm : 0 < m) (hP : 0 < P)
    (hRr : 0 < Rr) :
    m * P * V * π * Rr ^ 2 / (rc * (H * V / 2) * 2 * Rr) = π / 4 * 2 * m * P * (2 * Rr) / (rc * H) := by
  field_simp
  ring

/-- The exponential formula for the bulk temperature rise th satisfies the heat balance along x in which the film gains the friction heat m·P·V and loses G·th per unit area and time. -/
theorem exponential_rise_satisfies_heat_balance_with_loss (x H V rc G m P th : ℝ) (hx : 0 < x) (hH : 0 < H) (hV : 0 < V) (hrc : 0 < rc)
    (hG : 0 < G) (hm : 0 < m) (hP : 0 < P)
    (eth : th = m * P * V / G * (1 - exp ((-2) * G * x / (rc * H * V)))) :
    rc * (H * V / 2) * deriv (fun x ↦ m * P * V / G * (1 - exp ((-2) * G * x / (rc * H * V)))) x = m * P * V - G * th := by
  subst eth
  have hder : HasDerivAt (fun x ↦ m * P * V / G * (1 - exp ((-2) * G * x / (rc * H * V)))) _ x :=
    ((((hasDerivAt_id' _).const_mul ((-2) * G)).div_const (rc * H * V)).exp.const_sub 1).const_mul (m * P * V / G)
  rw [hder.deriv]
  field_simp
  ring

/-- The exponential formula for the bulk temperature rise gives zero at the slurry inlet x = 0. -/
theorem exponential_rise_zero_at_inlet (H V rc G m P : ℝ) (hH : 0 < H) (hV : 0 < V) (hrc : 0 < rc) (hG : 0 < G) (hm : 0 < m)
    (hP : 0 < P) :
    m * P * V / G * (1 - exp ((-2) * G * 0 / (rc * H * V))) = 0 := by
  norm_num

end FrictionalHeatingOfASlurryFilm
